import Mathlib

/-!
# Detachment of a dislocation from an attractive particle: algebra for the sign of the enthalpy slope

A dislocation has climbed over a row of impenetrable, attractive particles, which cut its glide plane in circles of radius r at spacing L. Its energy per length is Γ in the matrix and kk·Γ on a particle rim. A shear stress τ acts on it, and b is its Burgers vector length. The line follows the rim from the departure pole through an angle φ, then runs free.

The symbols are u = sin φ (contact size), s = τ/τ_O with Orowan stress τ_O = 2Γ/(bL), q = 2r/L, and P = s(1 − qu), the sine of the free arc's angle to the row at the junction.

The least half-cell enthalpy H at given contact obeys (dH/du)/(Γr) = (kk + Pu)/√(1 − u²) − √(1 − P²). Its sign is that of Q = (kk + Pu)² − (1 − u²)(1 − P²), which the theorems rewrite.
-/

open Real

namespace DetachmentOfADislocationFromAn

/-- The expression Q = (kk + Pu)² − (1 − u²)(1 − P²) equals P² + 2·kk·P·u + u² − (1 − kk²). -/
theorem enthalpy_slope_sign_expression_expanded (u s q kk P : ℝ) (hu : 0 < u) (hs : 0 < s) (hq : 0 < q) (hkk : 0 < kk)
    (eP : P = s * (1 - q * u)) :
    (kk + P * u) ^ 2 - (1 - u ^ 2) * (1 - P ^ 2) = P ^ 2 + 2 * kk * P * u + u ^ 2 - (1 - kk ^ 2) := by
  subst eP
  ring

/-- With P = s(1 − qu), the expression Q is a quadratic in the contact size u, with constant term s² − (1 − kk²), linear coefficient 2s(kk − qs) and quadratic coefficient 1 − kk² + (kk − qs)². -/
theorem enthalpy_slope_sign_expression_quadratic_in_contact_size (u s q kk P : ℝ) (hu : 0 < u) (hs : 0 < s) (hq : 0 < q) (hkk : 0 < kk)
    (eP : P = s * (1 - q * u)) :
    (kk + P * u) ^ 2 - (1 - u ^ 2) * (1 - P ^ 2) = s ^ 2 - (1 - kk ^ 2) + 2 * s * (kk - q * s) * u + (1 - kk ^ 2 + (kk - q * s) ^ 2) * u ^ 2 := by
  subst eP
  ring

end DetachmentOfADislocationFromAn
